import Mathlib

/-!
# Stress update and incremental Poisson ratio of a Maxwell film

An isotropic Maxwell film is strained at small strains and rotations. Its deviatoric response is a spring and a dashpot in series, with constant shear modulus and viscosity. Gs is the shear modulus of the spring, and tau is the relaxation time, the shear viscosity divided by Gs. One component of the deviatoric stress is followed: s0 is its value at the start of a time step, and r is the same tensor component of the deviatoric strain rate, constant during the step. The time since the start is t, and the full step length is dt. The viscous stress is 2·Gs·tau·r.

In the theorem on the Poisson ratio, Gs is instead the effective shear modulus of the elastic part of the stress increment, and Kb is the constant bulk modulus of the elastic volumetric response.
-/

open Real

namespace StressUpdateAndIncrementalPoissonRatio

/-- The stress exp(−t/tau)·s0 + 2·Gs·tau·r·(1 − exp(−t/tau)) satisfies the Maxwell rate equation at constant strain rate: its time derivative plus the stress divided by tau equals 2·Gs·r. -/
theorem stress_satisfies_maxwell_rate_equation (t tau Gs r s0 : ℝ) (ht : 0 < t) (htau : 0 < tau) (hGs : 0 < Gs) (hr : 0 < r)
    (hs0 : 0 < s0) :
    deriv (fun t ↦ exp ((-t) / tau) * s0 + 2 * Gs * tau * r * (1 - exp ((-t) / tau))) t + (exp ((-t) / tau) * s0 + 2 * Gs * tau * r * (1 - exp ((-t) / tau))) / tau = 2 * Gs * r := by
  have hder : HasDerivAt (fun t ↦ exp ((-t) / tau) * s0 + 2 * Gs * tau * r * (1 - exp ((-t) / tau))) _ t :=
    (((hasDerivAt_id' _).fun_neg.div_const tau).exp.mul_const s0).fun_add ((((hasDerivAt_id' _).fun_neg.div_const tau).exp.const_sub 1).const_mul (2 * Gs * tau * r))
  rw [hder.deriv]
  field_simp
  ring

/-- The Poisson ratio (Kb − 2·Gs/3)/(2·(Kb + Gs/3)) satisfies the condition of zero lateral stress in a uniaxial test of the incremental elastic law. -/
theorem poisson_ratio_satisfies_zero_lateral_stress (Gs Kb : ℝ) (hGs : 0 < Gs) (hKb : 0 < Kb) :
    (Kb - 2 * Gs / 3) * (1 - 2 * (Kb - 2 * Gs / 3) / (2 * (Kb + Gs / 3))) = 2 * Gs * (Kb - 2 * Gs / 3) / (2 * (Kb + Gs / 3)) := by
  field_simp
  ring

/-- After one backward Euler step, the difference between the stress and the viscous stress is the initial difference divided by 1 + dt/tau. -/
theorem backward_euler_distance_from_viscous_stress (dt tau Gs r s0 : ℝ) (hdt : 0 < dt) (htau : 0 < tau) (hGs : 0 < Gs) (hr : 0 < r)
    (hs0 : 0 < s0) :
    (s0 + 2 * Gs * r * dt) / (1 + dt / tau) - 2 * Gs * tau * r = (s0 - 2 * Gs * tau * r) / (1 + dt / tau) := by
  field_simp
  ring

end StressUpdateAndIncrementalPoissonRatio
